import Mathlib

/-!
# Step noise and scatter in incremental-step programming of a memory cell

Gate pulses, each ΔV above the last, inject electrons singly and randomly into an initially empty memory cell; none leaves. With n stored, the entry rate is proportional to exp((V−nδ)/V₀), with gate voltage V, threshold shift per electron δ and constant V₀.

The symbols are aa = a = δ/V₀, bb = b = eᵃ−1, rho = ρ = exp(−ΔV/V₀), and tt = τ, the rescaled time in which the rate is exp(−an). Averaging ⟨·⟩ over identical cells, put w = exp(an)/⟨exp(an)⟩. Then x = (ln w)/a is the deviation from the programming staircase in electrons, y = (w−1)/b its rescaled form, and w2 the steady-state (many-pulse) ⟨w²⟩. dd is ε = w−1, except in the linearised-rate theorem, where it is ξ = n−s, the deviation from the noiseless path s.

The theorems check algebra and calculus steps, taking the moment formulas as given.
-/

open Real

namespace StepNoiseAndScatterInIncremental

/-- The expression (1+ρε)² − ρ²(1+ε)², which is 2b times the variance of y after a pulse that starts from deviation ε, equals 1 − ρ² + 2ρ(1−ρ)ε. This is stated for ε > 0. -/
theorem conditional_variance_numerator_expansion (rho dd : ℝ) (hrho : 0 < rho) (hdd : 0 < dd) :
    (1 + rho * dd) ^ 2 - rho ^ 2 * (1 + dd) ^ 2 = 1 - rho ^ 2 + 2 * rho * (1 - rho) * dd := by
  ring

/-- The two steady-state contributions to the variance of the gain per pulse on the y scale, the mean conditional variance (1−ρ²)/(2b) and the variance (1−ρ)²/(2b) of the conditional mean, add up to (1−ρ)/b. -/
theorem rescaled_gain_variance_contributions_sum (bb rho : ℝ) (hbb : 0 < bb) (hrho : 0 < rho) :
    (1 - rho ^ 2) / (2 * bb) + (1 - rho) ^ 2 / (2 * bb) = (1 - rho) / bb := by
  ring

/-- For τ > 0, the noiseless electron count s = ln(1+aτ)/a has the derivative 1/(1+aτ) with respect to τ. -/
theorem noiseless_path_derivative (aa tt : ℝ) (haa : 0 < aa) (htt : 0 < tt) :
    deriv (fun tt ↦ log (1 + aa * tt) / aa) tt = 1 / (1 + aa * tt) := by
  have hder : HasDerivAt (fun tt ↦ log (1 + aa * tt) / aa) _ tt :=
    ((((hasDerivAt_id' _).const_mul aa).const_add 1).log (by positivity)).div_const aa
  rw [hder.deriv]
  field_simp

/-- In the rate of change of ξ² per unit of s, upward jumps at the linearised rate 1 − aξ contribute (1−aξ)(2ξ+1) and the downward drift contributes −2ξ. These add up to 1 − aξ − 2aξ², stated here for ξ > 0. -/
theorem linearised_rate_squared_deviation_drift (aa dd : ℝ) (haa : 0 < aa) (hdd : 0 < dd) :
    (1 - aa * dd) * (2 * dd + 1) - 2 * dd = 1 - aa * dd - 2 * aa * dd ^ 2 := by
  ring

/-- If ⟨w²⟩ = ((1+b)² − 1)/(2b), then ⟨w²⟩ − 1, which is the variance of w since ⟨w⟩ = 1, equals b/2. -/
theorem steady_state_second_moment_excess_eq_half_b (bb w2 : ℝ) (hbb : 0 < bb) (ew2 : w2 = ((1 + bb) ^ 2 - 1) / (2 * bb)) :
    w2 - 1 = bb / 2 := by
  subst ew2
  field_simp
  ring

/-- The order-b correction −(b/4)[1 − ρ²(1+ε)²/(1+ρε)²] to the conditional mean of ln w after the next pulse has the derivative bρ²(1−ρ)/2 with respect to ε at ε = 0. -/
theorem conditional_log_mean_correction_slope (bb rho : ℝ) (hbb : 0 < bb) (hrho : 0 < rho) (hne : (1 + rho * 0) ^ 2 ≠ 0) :
    deriv (fun dd ↦ (-bb) / 4 * (1 - rho ^ 2 * (1 + dd) ^ 2 / (1 + rho * dd) ^ 2)) 0 = bb * rho ^ 2 * (1 - rho) / 2 := by
  have hder : HasDerivAt (fun dd ↦ (-bb) / 4 * (1 - rho ^ 2 * (1 + dd) ^ 2 / (1 + rho * dd) ^ 2)) _ 0 :=
    ((((((hasDerivAt_id' _).const_add 1).fun_pow 2).const_mul (rho ^ 2)).fun_div ((((hasDerivAt_id' _).const_mul rho).const_add 1).fun_pow 2) (by positivity)).const_sub 1).const_mul ((-bb) / 4)
  rw [hder.deriv]
  ring

/-- With the leading-order moments ⟨ε²⟩ = b/2, ⟨ε³⟩ = 5b²/6 and ⟨ε⁴⟩ = 3b²/4 inserted, the five terms of the formal expansion through order b² of a² times the covariance of x after consecutive pulses add up to ρb/2 − (ρ/6 + ρ²/24)b². -/
theorem neighbouring_deviation_covariance_terms_sum (bb rho : ℝ) (hbb : 0 < bb) (hrho : 0 < rho) :
    rho * bb / 2 - rho * (1 + rho) / 2 * 5 * bb ^ 2 / 6 + rho * (1 + rho ^ 2) / 3 * 3 * bb ^ 2 / 4 + rho ^ 2 / 4 * (3 * bb ^ 2 / 4 - bb ^ 2 / 4) + bb * rho ^ 2 * (1 - rho) / 2 * bb / 2 = rho * bb / 2 - (rho / 6 + rho ^ 2 / 24) * bb ^ 2 := by
  ring

/-- Take the steady-state series values through order a⁰: 1/(2a) + 1/24 for the variance of x, and ρ/(2a) + ρ/12 − ρ²/24 for its covariance after consecutive pulses. Twice their difference, the variance of the number of electrons gained per pulse to this order, equals (1−ρ)/a + (1−ρ)²/12. -/
theorem electron_gain_variance_from_series_terms (aa rho : ℝ) (haa : 0 < aa) (hrho : 0 < rho) :
    2 * (1 / (2 * aa) + 1 / 24 - (rho / (2 * aa) + rho / 12 - rho ^ 2 / 24)) = (1 - rho) / aa + (1 - rho) ^ 2 / 12 := by
  ring

end StepNoiseAndScatterInIncremental
